import Mathlib

/-!
# Apparent activation energy of photon-enhanced oxidation of silicon

Silicon oxidizes by two independent paths, thermal and photon-driven, whose rates add: R = Rt + Rp. Each is assumed to follow an Arrhenius law, Rt = a·exp(−u·b) and Rp = p·exp(−v·b). Here a and p are positive, temperature-independent prefactors, u and v are the thermal and photon-driven activation energies per particle, and b = 1/(kT), with k the Boltzmann constant and T the absolute wafer temperature. The variable t is the thermal energy kT. The apparent activation energy is defined as E = −d ln R/db at fixed oxide thickness, gas and lamp power.

At fixed temperature, Rp is assumed proportional to the lamp power, while Rt does not depend on it. The lamp power is multiplied by a factor g > 0, and q = Rp/Rt is the ratio of the rates before this change.
-/

open Real

namespace ApparentActivationEnergyOfPhotonEnhanced

/-- The apparent activation energy −d ln R/db equals (Rt·u + Rp·v)/(Rt + Rp), the mean of the two activation energies weighted by the rates of their paths. -/
theorem apparent_activation_energy_eq_rate_weighted_mean (a p u v b : ℝ) (ha : 0 < a) (hp : 0 < p) (hu : 0 < u) (hv : 0 < v) (hb : 0 < b) :
    -deriv (fun b ↦ log (a * exp ((-u) * b) + p * exp ((-v) * b))) b = (a * exp ((-u) * b) * u + p * exp ((-v) * b) * v) / (a * exp ((-u) * b) + p * exp ((-v) * b)) := by
  have hder : HasDerivAt (fun b ↦ log (a * exp ((-u) * b) + p * exp ((-v) * b))) _ b :=
    ((((hasDerivAt_id' _).const_mul (-u)).exp.const_mul a).fun_add (((hasDerivAt_id' _).const_mul (-v)).exp.const_mul p)).log (by positivity)
  rw [hder.deriv]
  ring

/-- With the rates written as functions of t = kT, the quantity t²·d ln R/dt equals the same rate-weighted mean (Rt·u + Rp·v)/(Rt + Rp). -/
theorem temperature_form_of_activation_energy_eq_rate_weighted_mean (a p u v t : ℝ) (ha : 0 < a) (hp : 0 < p) (hu : 0 < u) (hv : 0 < v) (ht : 0 < t) :
    t ^ 2 * deriv (fun t ↦ log (a * exp ((-u) / t) + p * exp ((-v) / t))) t = (a * exp ((-u) / t) * u + p * exp ((-v) / t) * v) / (a * exp ((-u) / t) + p * exp ((-v) / t)) := by
  have hder : HasDerivAt (fun t ↦ log (a * exp ((-u) / t) + p * exp ((-v) / t))) _ t :=
    ((((hasDerivAt_const _ (-u)).fun_div (hasDerivAt_id' _) (by positivity)).exp.const_mul a).fun_add (((hasDerivAt_const _ (-v)).fun_div (hasDerivAt_id' _) (by positivity)).exp.const_mul p)).log (by positivity)
  rw [hder.deriv]
  field_simp
  ring

/-- When the lamp power changes the rate ratio from q to g·q, the weighted mean energy before the change, (u + q·v)/(1 + q), exceeds the one after it by the signed amount (u − v)(g − 1)q/[(1 + q)(1 + g·q)]. -/
theorem fall_in_apparent_energy_on_scaling_lamp_power (u v q g : ℝ) (hu : 0 < u) (hv : 0 < v) (hq : 0 < q) (hg : 0 < g) :
    (u + q * v) / (1 + q) - (u + g * q * v) / (1 + g * q) = (u - v) * (g - 1) * q / ((1 + q) * (1 + g * q)) := by
  field_simp
  ring

/-- At the rate ratio q = 1/√g, the factor (g − 1)q/[(1 + q)(1 + g·q)], which is the fall in apparent activation energy in units of u − v, equals (√g − 1)/(√g + 1). -/
theorem relative_fall_at_rate_ratio_inverse_sqrt_power_factor (g : ℝ) (hg : 0 < g) :
    (g - 1) / √g / ((1 + 1 / √g) * (1 + √g)) = (√g - 1) / (√g + 1) := by
  grind

end ApparentActivationEnergyOfPhotonEnhanced
